import Mathlib

/-!
# Gap, coupling and critical level shift from two eigenvalues of the Roothaan iteration

Near a closed-shell solution, one Roothaan iteration multiplies a small occupied–virtual orbital rotation, alone in its symmetry, by an eigenvalue μ, to first order. Take orbital gap g1, coupling k1 and level shift s1 (Fock matrix F replaced by F − s1·P, with P the occupied-orbital projector), all positive. The premise is μ = (s1 − k1)/(g1 + s1); without shift, μ = −k1/g1.

Conversely, let m0 be the eigenvalue measured without shift and mb the one measured at shift s1, with mb ≠ m0. The inferred gap is gf = s1·(1 − mb)/(mb − m0), and the inferred coupling is −m0·gf. The inferred critical shift, where μ = −1, is (coupling − gap)/2 = −(1 + m0)·gf/2. Derivatives are taken with respect to m0 or mb, holding the other and s1 fixed.
-/

open Real

namespace GapCouplingAndCriticalLevelShift

/-- If the shifted and unshifted eigenvalues differ, the shift times one minus the shifted eigenvalue, divided by the shifted minus the unshifted eigenvalue, equals the gap g1. -/
theorem gap_recovered_from_two_eigenvalues (g1 k1 s1 : ℝ) (hg1 : 0 < g1) (hk1 : 0 < k1) (hs1 : 0 < s1)
    (hne : (s1 - k1) / (g1 + s1) + k1 / g1 ≠ 0) :
    s1 * (1 - (s1 - k1) / (g1 + s1)) / ((s1 - k1) / (g1 + s1) + k1 / g1) = g1 := by
  grind

/-- The derivative of the inferred gap with respect to the unshifted eigenvalue m0 is gf/(mb − m0). -/
theorem deriv_gap_wrt_unshifted_eigenvalue (s1 m0 mb gf : ℝ) (hs1 : 0 < s1) (hne : mb - m0 ≠ 0)
    (egf : gf = s1 * (1 - mb) / (mb - m0)) :
    deriv (fun m0 ↦ s1 * (1 - mb) / (mb - m0)) m0 = gf / (mb - m0) := by
  subst egf
  have hder : HasDerivAt (fun m0 ↦ s1 * (1 - mb) / (mb - m0)) _ m0 :=
    (hasDerivAt_const _ (s1 * (1 - mb))).fun_div ((hasDerivAt_id' _).const_sub mb) hne
  rw [hder.deriv]
  field_simp
  ring

/-- The derivative of the inferred gap with respect to the shifted eigenvalue mb is −(gf + s1)/(mb − m0). -/
theorem deriv_gap_wrt_shifted_eigenvalue (s1 m0 mb gf : ℝ) (hs1 : 0 < s1) (hne : mb - m0 ≠ 0)
    (egf : gf = s1 * (1 - mb) / (mb - m0)) :
    deriv (fun mb ↦ s1 * (1 - mb) / (mb - m0)) mb = (-(gf + s1)) / (mb - m0) := by
  subst egf
  have hder : HasDerivAt (fun mb ↦ s1 * (1 - mb) / (mb - m0)) _ mb :=
    (((hasDerivAt_id' _).const_sub 1).const_mul s1).fun_div ((hasDerivAt_id' _).sub_const m0) hne
  rw [hder.deriv]
  field_simp
  ring

/-- The derivative of the inferred coupling with respect to the unshifted eigenvalue m0 is −mb·gf/(mb − m0). -/
theorem deriv_coupling_wrt_unshifted_eigenvalue (s1 m0 mb gf : ℝ) (hs1 : 0 < s1) (hne : mb - m0 ≠ 0)
    (egf : gf = s1 * (1 - mb) / (mb - m0)) :
    deriv (fun m0 ↦ (-m0) * (s1 * (1 - mb) / (mb - m0))) m0 = (-mb) * gf / (mb - m0) := by
  subst egf
  have hder : HasDerivAt (fun m0 ↦ (-m0) * (s1 * (1 - mb) / (mb - m0))) _ m0 :=
    (hasDerivAt_id' _).fun_neg.fun_mul ((hasDerivAt_const _ (s1 * (1 - mb))).fun_div ((hasDerivAt_id' _).const_sub mb) hne)
  rw [hder.deriv]
  field_simp
  ring

/-- The derivative of the inferred coupling with respect to the shifted eigenvalue mb is m0·(gf + s1)/(mb − m0). -/
theorem deriv_coupling_wrt_shifted_eigenvalue (s1 m0 mb gf : ℝ) (hs1 : 0 < s1) (hne : mb - m0 ≠ 0)
    (egf : gf = s1 * (1 - mb) / (mb - m0)) :
    deriv (fun mb ↦ (-m0) * (s1 * (1 - mb) / (mb - m0))) mb = m0 * (gf + s1) / (mb - m0) := by
  subst egf
  have hder : HasDerivAt (fun mb ↦ (-m0) * (s1 * (1 - mb) / (mb - m0))) _ mb :=
    ((((hasDerivAt_id' _).const_sub 1).const_mul s1).fun_div ((hasDerivAt_id' _).sub_const m0) hne).const_mul (-m0)
  rw [hder.deriv]
  field_simp
  ring

/-- The derivative of the inferred critical shift with respect to the unshifted eigenvalue m0 is −(1 + mb)·gf/(2(mb − m0)). -/
theorem deriv_critical_shift_wrt_unshifted_eigenvalue (s1 m0 mb gf : ℝ) (hs1 : 0 < s1) (hne : mb - m0 ≠ 0) (hne1 : 2 * (mb - m0) ≠ 0)
    (egf : gf = s1 * (1 - mb) / (mb - m0)) :
    deriv (fun m0 ↦ (-(1 + m0)) * (s1 * (1 - mb) / (mb - m0)) / 2) m0 = (-(1 + mb)) * gf / (2 * (mb - m0)) := by
  subst egf
  have hder : HasDerivAt (fun m0 ↦ (-(1 + m0)) * (s1 * (1 - mb) / (mb - m0)) / 2) _ m0 :=
    (((hasDerivAt_id' _).const_add 1).fun_neg.fun_mul ((hasDerivAt_const _ (s1 * (1 - mb))).fun_div ((hasDerivAt_id' _).const_sub mb) hne)).div_const 2
  rw [hder.deriv]
  field_simp
  ring

/-- The derivative of the inferred critical shift with respect to the shifted eigenvalue mb is (1 + m0)·(gf + s1)/(2(mb − m0)). -/
theorem deriv_critical_shift_wrt_shifted_eigenvalue (s1 m0 mb gf : ℝ) (hs1 : 0 < s1) (hne : mb - m0 ≠ 0) (hne1 : 2 * (mb - m0) ≠ 0)
    (egf : gf = s1 * (1 - mb) / (mb - m0)) :
    deriv (fun mb ↦ (-(1 + m0)) * (s1 * (1 - mb) / (mb - m0)) / 2) mb = (1 + m0) * (gf + s1) / (2 * (mb - m0)) := by
  subst egf
  have hder : HasDerivAt (fun mb ↦ (-(1 + m0)) * (s1 * (1 - mb) / (mb - m0)) / 2) _ mb :=
    (((((hasDerivAt_id' _).const_sub 1).const_mul s1).fun_div ((hasDerivAt_id' _).sub_const m0) hne).const_mul (-(1 + m0))).div_const 2
  rw [hder.deriv]
  field_simp
  ring

/-- The eigenvalue at level shift s1 minus the unshifted eigenvalue equals (g1 + k1)·s1/(g1·(g1 + s1)). -/
theorem eigenvalue_change_under_level_shift (g1 k1 s1 : ℝ) (hg1 : 0 < g1) (hk1 : 0 < k1) (hs1 : 0 < s1) :
    (s1 - k1) / (g1 + s1) + k1 / g1 = (g1 + k1) * s1 / (g1 * (g1 + s1)) := by
  field_simp
  ring

end GapCouplingAndCriticalLevelShift
